import Mathlib

/-!
# Crossing points of two harmonic energy surfaces in electron self-exchange

An electron passes from complex A (2+ before, 3+ after) to complex B (3+ before, 2+ after). Each complex has m equal harmonic bonds, of length x in A and y in B; solvent and electronic coupling are neglected. The 2+ and 3+ ions have force constants k2, k3 per bond and equilibrium lengths r2, r3, with a = r2 − r3. VR and VP are the energies before and after transfer. The fraction s measures progress along the straight path between their minima; q shortens both bond lengths from the midpoint (r2 + r3)/2. The common length dstar is the mean of r2 and r3 weighted by k2 and k3, and right is VR there. For k2 ≠ k3, the surfaces also cross where x + y = sumb; xb and yb are the lengths x and y minimising VR on that line.
-/

open Real

namespace CrossingPointsOfTwoHarmonicEnergy

/-- Along the straight path, the energy before electron transfer is m(k2 + k3)a²/2 times s². -/
theorem reactant_energy_on_straight_path (k2 k3 r2 r3 m s a : ℝ) (hk2 : 0 < k2) (hk3 : 0 < k3) (hr2 : 0 < r2) (hr3 : 0 < r3)
    (hm : 0 < m) (ea : a = r2 - r3) :
    m / 2 * (k2 * (r2 - s * a - r2) ^ 2 + k3 * (r3 + s * a - r3) ^ 2) = m * (k2 + k3) / 2 * a ^ 2 * s ^ 2 := by
  subst ea
  ring

/-- Along the straight path, the energy after electron transfer is m(k2 + k3)a²/2 times (1 − s)². -/
theorem product_energy_on_straight_path (k2 k3 r2 r3 m s a : ℝ) (hk2 : 0 < k2) (hk3 : 0 < k3) (hr2 : 0 < r2) (hr3 : 0 < r3)
    (hm : 0 < m) (ea : a = r2 - r3) :
    m / 2 * (k3 * (r2 - s * a - r3) ^ 2 + k2 * (r3 + s * a - r2) ^ 2) = m * (k2 + k3) / 2 * a ^ 2 * (1 - s) ^ 2 := by
  subst ea
  ring

/-- When both complexes have the bond length r3, the energy before electron transfer is m·k2·a²/2, which does not depend on k3. -/
theorem reactant_energy_at_common_length_r3 (k2 k3 r2 r3 m a : ℝ) (hk2 : 0 < k2) (hk3 : 0 < k3) (hr2 : 0 < r2) (hr3 : 0 < r3)
    (hm : 0 < m) (ea : a = r2 - r3) :
    m / 2 * (k2 * (r3 - r2) ^ 2 + k3 * (r3 - r3) ^ 2) = m * k2 * a ^ 2 / 2 := by
  subst ea
  ring

/-- When both complexes have the bond length r3, the energy after electron transfer is m·k2·a²/2. -/
theorem product_energy_at_common_length_r3 (k2 k3 r2 r3 m a : ℝ) (hk2 : 0 < k2) (hk3 : 0 < k3) (hr2 : 0 < r2) (hr3 : 0 < r3)
    (hm : 0 < m) (ea : a = r2 - r3) :
    m / 2 * (k3 * (r3 - r3) ^ 2 + k2 * (r3 - r2) ^ 2) = m * k2 * a ^ 2 / 2 := by
  subst ea
  ring

/-- When both bond lengths are shorter than the midpoint (r2 + r3)/2 by q, the energy before electron transfer has a term linear in q with the coefficient −m(k3 − k2)a/2. -/
theorem reactant_energy_shifted_from_midpoint (k2 k3 r2 r3 m q a : ℝ) (hk2 : 0 < k2) (hk3 : 0 < k3) (hr2 : 0 < r2) (hr3 : 0 < r3)
    (hm : 0 < m) (ea : a = r2 - r3) :
    m / 2 * (k2 * ((r2 + r3) / 2 - q - r2) ^ 2 + k3 * ((r2 + r3) / 2 - q - r3) ^ 2) = m / 2 * ((k2 + k3) * (a ^ 2 / 4 + q ^ 2) - (k3 - k2) * a * q) := by
  subst ea
  ring

/-- The difference VR − VP factors into m/2, the length difference x − y, and a term that depends on the lengths only through x + y. -/
theorem energy_difference_factorization (k2 k3 r2 r3 m x y VP VR : ℝ) (hk2 : 0 < k2) (hk3 : 0 < k3) (hr2 : 0 < r2) (hr3 : 0 < r3)
    (hm : 0 < m) (eVP : VP = m / 2 * (k3 * (x - r3) ^ 2 + k2 * (y - r2) ^ 2))
    (eVR : VR = m / 2 * (k2 * (x - r2) ^ 2 + k3 * (y - r3) ^ 2)) :
    VR - VP = m / 2 * (x - y) * ((k2 - k3) * (x + y) - 2 * (k2 * r2 - k3 * r3)) := by
  subst eVR eVP
  ring

/-- With both complexes at the same bond length, the derivative of the energy before electron transfer with respect to that length is zero at dstar. -/
theorem equal_length_energy_stationary_at_dstar (k2 k3 r2 r3 m dstar : ℝ) (hk2 : 0 < k2) (hk3 : 0 < k3) (hr2 : 0 < r2) (hr3 : 0 < r3)
    (hm : 0 < m) (edstar : dstar = (k2 * r2 + k3 * r3) / (k2 + k3)) :
    deriv (fun x ↦ m / 2 * (k2 * (x - r2) ^ 2 + k3 * (x - r3) ^ 2)) dstar = 0 := by
  subst edstar
  have hder : HasDerivAt (fun x ↦ m / 2 * (k2 * (x - r2) ^ 2 + k3 * (x - r3) ^ 2)) _ ((k2 * r2 + k3 * r3) / (k2 + k3)) :=
    (((((hasDerivAt_id' _).sub_const r2).fun_pow 2).const_mul k2).fun_add ((((hasDerivAt_id' _).sub_const r3).fun_pow 2).const_mul k3)).const_mul (m / 2)
  rw [hder.deriv]
  field_simp
  ring

/-- When both complexes have the bond length dstar, the energy before electron transfer is m·k2·k3·a²/(2(k2 + k3)). -/
theorem reactant_energy_at_dstar (k2 k3 r2 r3 m dstar a right : ℝ) (hk2 : 0 < k2) (hk3 : 0 < k3) (hr2 : 0 < r2)
    (hr3 : 0 < r3) (hm : 0 < m) (edstar : dstar = (k2 * r2 + k3 * r3) / (k2 + k3))
    (ea : a = r2 - r3) (eright : right = m * k2 * k3 * a ^ 2 / (2 * (k2 + k3))) :
    m / 2 * (k2 * (dstar - r2) ^ 2 + k3 * (dstar - r3) ^ 2) = right := by
  subst eright ea edstar
  field_simp
  ring

/-- For unequal force constants, the lengths xb = r2 + k3·a/(k2 − k3) and yb = r3 + k2·a/(k2 − k3) add up to sumb = 2(k2·r2 − k3·r3)/(k2 − k3). -/
theorem xb_yb_on_fixed_sum_line (k2 k3 r2 r3 sumb a xb yb : ℝ) (hk2 : 0 < k2) (hk3 : 0 < k3) (hr2 : 0 < r2)
    (hr3 : 0 < r3) (hne : k2 - k3 ≠ 0) (esumb : sumb = 2 * (k2 * r2 - k3 * r3) / (k2 - k3))
    (ea : a = r2 - r3) (exb : xb = r2 + k3 * a / (k2 - k3))
    (eyb : yb = r3 + k2 * a / (k2 - k3)) :
    xb + yb = sumb := by
  subst eyb exb ea esumb
  field_simp
  ring

/-- For unequal force constants and with the sum of the two bond lengths held at 2(k2·r2 − k3·r3)/(k2 − k3), the derivative of the energy before electron transfer with respect to the length x of A is zero at xb. -/
theorem fixed_sum_energy_stationary_at_xb (k2 k3 r2 r3 m a xb : ℝ) (hk2 : 0 < k2) (hk3 : 0 < k3) (hr2 : 0 < r2) (hr3 : 0 < r3)
    (hm : 0 < m) (hne : k2 - k3 ≠ 0) (ea : a = r2 - r3) (exb : xb = r2 + k3 * a / (k2 - k3)) :
    deriv (fun x ↦ m / 2 * (k2 * (x - r2) ^ 2 + k3 * (2 * (k2 * r2 - k3 * r3) / (k2 - k3) - x - r3) ^ 2)) xb = 0 := by
  subst exb ea
  have hder : HasDerivAt (fun x ↦ m / 2 * (k2 * (x - r2) ^ 2 + k3 * (2 * (k2 * r2 - k3 * r3) / (k2 - k3) - x - r3) ^ 2)) _ (r2 + k3 * (r2 - r3) / (k2 - k3)) :=
    (((((hasDerivAt_id' _).sub_const r2).fun_pow 2).const_mul k2).fun_add (((((hasDerivAt_id' _).const_sub (2 * (k2 * r2 - k3 * r3) / (k2 - k3))).sub_const r3).fun_pow 2).const_mul k3)).const_mul (m / 2)
  rw [hder.deriv]
  field_simp
  ring

/-- For unequal force constants, the energy before electron transfer at the lengths xb and yb is ((k2 + k3)/(k2 − k3))² times the energy m·k2·k3·a²/(2(k2 + k3)). -/
theorem reactant_energy_at_xb_yb (k2 k3 r2 r3 m a right xb yb : ℝ) (hk2 : 0 < k2) (hk3 : 0 < k3) (hr2 : 0 < r2)
    (hr3 : 0 < r3) (hm : 0 < m) (hne : k2 - k3 ≠ 0) (ea : a = r2 - r3)
    (eright : right = m * k2 * k3 * a ^ 2 / (2 * (k2 + k3)))
    (exb : xb = r2 + k3 * a / (k2 - k3)) (eyb : yb = r3 + k2 * a / (k2 - k3)) :
    m / 2 * (k2 * (xb - r2) ^ 2 + k3 * (yb - r3) ^ 2) = right * ((k2 + k3) / (k2 - k3)) ^ 2 := by
  subst eyb exb eright ea
  field_simp
  ring

/-- With A still at length r2 and B still at length r3, the energy after electron transfer is m(k2 + k3)a²/2. -/
theorem vertical_transfer_energy (k2 k3 r2 r3 m a : ℝ) (hk2 : 0 < k2) (hk3 : 0 < k3) (hr2 : 0 < r2) (hr3 : 0 < r3)
    (hm : 0 < m) (ea : a = r2 - r3) :
    m / 2 * (k3 * (r2 - r3) ^ 2 + k2 * (r3 - r2) ^ 2) = m * (k2 + k3) * a ^ 2 / 2 := by
  subst ea
  ring

end CrossingPointsOfTwoHarmonicEnergy
